import Mathlib

/-!
# Small-signal diffusion currents in the base of an npn transistor

Electrons diffuse, with coefficient D and without recombination, across a uniform, field-free base of width W. Their density follows the junction law at the emitter edge and vanishes at the collector edge. The position is z = x/W, with the emitter edge at z = 0 and the collector edge at z = 1. For a small base–emitter signal of amplitude v and angular frequency ω, the density amplitude divided by its emitter-edge value is sinh(θ(1 − z))/sinh θ, where θ² = jωW²/D and j² = −1. Minus its derivative with respect to z is the current amplitude (elementary charge times electron flow toward the collector) in units of gv, where g is the transconductance. Its edge values are the emitter and collector admittances divided by g. In the theorems, a positive real number p takes the place of the complex θ.
-/

open Real

namespace SmallSignalDiffusionCurrentsInThe

/-- For real p > 0 and z > 0, minus the z-derivative of the normalized density profile sinh(p(1 − z))/sinh p, which is the normalized diffusion current, equals p cosh(p(1 − z))/sinh p. -/
theorem negative_gradient_of_density_profile (z p : ℝ) (hz : 0 < z) (hp : 0 < p) :
    -deriv (fun z ↦ sinh (p * (1 - z)) / sinh p) z = p * cosh (p * (1 - z)) / sinh p := by
  have hder : HasDerivAt (fun z ↦ sinh (p * (1 - z)) / sinh p) _ z :=
    (((hasDerivAt_id' _).const_sub 1).const_mul p).sinh.div_const (sinh p)
  rw [hder.deriv]
  ring

/-- For real p > 0, minus the z-derivative of the normalized density profile at the emitter edge z = 0 equals p cosh p/sinh p, that is, p coth p. -/
theorem negative_gradient_at_emitter_edge (p : ℝ) (hp : 0 < p) :
    -deriv (fun z ↦ sinh (p * (1 - z)) / sinh p) 0 = p * cosh p / sinh p := by
  have hder : HasDerivAt (fun z ↦ sinh (p * (1 - z)) / sinh p) _ 0 :=
    (((hasDerivAt_id' _).const_sub 1).const_mul p).sinh.div_const (sinh p)
  rw [hder.deriv]
  ring

/-- For real p > 0, minus the z-derivative of the normalized density profile at the collector edge z = 1 equals p/sinh p. -/
theorem negative_gradient_at_collector_edge (p : ℝ) (hp : 0 < p) :
    -deriv (fun z ↦ sinh (p * (1 - z)) / sinh p) 1 = p / sinh p := by
  have hder : HasDerivAt (fun z ↦ sinh (p * (1 - z)) / sinh p) _ 1 :=
    (((hasDerivAt_id' _).const_sub 1).const_mul p).sinh.div_const (sinh p)
  rw [hder.deriv]
  simp
  ring

end SmallSignalDiffusionCurrentsInThe
